import Mathlib

/-!
# Screening of a remote acceptor and density of states in a diamond hole channel

Holes form a sheet of zero thickness at the surface of diamond. A spacer of thickness dd separates them from singly charged negative acceptors. The holes occupy a parabolic, isotropic, spin-degenerate subband and screen linearly, with an induced density of −D·U for a potential energy U, where D is the density of states of both spins.

yq is the wave number in the plane and ks = e²D/[ε₀(ε_s + ε_b)] the screening wave number, with the dielectric constants ε_s of diamond and ε_b of the spacer. Us is the Fourier component of a hole's screened potential energy due to one acceptor, divided by e²/[ε₀(ε_s + ε_b)].

ms is the effective hole mass, hb the reduced Planck constant and En the kinetic energy of a hole.
-/

open Real

namespace ScreeningOfARemoteAcceptorAnd

/-- The screened potential energy Us = −exp(−yq·dd)/(yq + ks) is the sum of the bare acceptor term −exp(−yq·dd)/yq and the contribution −(ks/yq)·Us of the induced hole charge. -/
theorem screened_potential_eq_bare_add_induced (dd yq ks Us : ℝ) (hdd : 0 < dd) (hyq : 0 < yq) (hks : 0 < ks)
    (eUs : Us = (-exp ((-yq) * dd)) / (yq + ks)) :
    (-exp ((-yq) * dd)) / yq - ks / yq * Us = Us := by
  subst eUs
  field_simp
  ring

/-- The number of states of one spin per unit area up to the energy En, k²/(4π) with k² = 2·ms·En/hb², has the derivative ms/(2π·hb²) with respect to En. This is the density of states of one spin. -/
theorem deriv_state_count_eq_density_of_states_per_spin (hb ms En : ℝ) (hhb : 0 < hb) (hms : 0 < ms) (hEn : 0 < En) :
    deriv (fun En ↦ 2 * ms * En / hb ^ 2 / (4 * π)) En = ms / (2 * π * hb ^ 2) := by
  have hder : HasDerivAt (fun En ↦ 2 * ms * En / hb ^ 2 / (4 * π)) _ En :=
    (((hasDerivAt_id' _).const_mul (2 * ms)).div_const (hb ^ 2)).div_const (4 * π)
  rw [hder.deriv]
  ring

end ScreeningOfARemoteAcceptorAnd
